import Mathlib

/-!
# Bond angles of a symmetric AB₃ centre above its ligand plane

A central atom has three bonds of equal length r to ligands forming an equilateral triangle, and stands at height h above its centroid. The only variable in the theorems is u = h/r, taken positive. The common bond angle θ has cosine c = −1/2 + 3u²/2.

The bend matrix B maps first-order changes of the unit bond directions to changes of the three angles. M = BBᵀ has 2 on its diagonal and c/(1 + c) elsewhere. Its eigenvalues are λ_A = 12u²/(1 + 3u²), for equal changes of all three angles, and the twofold λ_E = 3(1 + u²)/(1 + 3u²). A model energy at fixed r is W = Kh²/2, with force constant K > 0.

These expressions are taken as given; the theorems prove algebraic identities among them.
-/

open Real

namespace BondAnglesOfASymmetricAb

/-- With c = −1/2 + 3u²/2 and 1 + c ≠ 0, the off-diagonal entry c/(1 + c) of M equals (3u² − 1)/(3u² + 1). -/
theorem off_diagonal_bend_entry_in_terms_of_height (u : ℝ) (hu : 0 < u) (hne : 1 + ((-1) / 2 + 3 * u ^ 2 / 2) ≠ 0) :
    ((-1) / 2 + 3 * u ^ 2 / 2) / (1 + ((-1) / 2 + 3 * u ^ 2 / 2)) = (3 * u ^ 2 - 1) / (3 * u ^ 2 + 1) := by
  grind

/-- For u > 0, the ratio of λ_E = 3(1 + u²)/(1 + 3u²) to λ_A = 12u²/(1 + 3u²) equals (1 + u²)/(4u²). -/
theorem bend_eigenvalue_ratio_in_terms_of_height (u : ℝ) (hu : 0 < u) :
    3 * (1 + u ^ 2) / (1 + 3 * u ^ 2) / (12 * u ^ 2 / (1 + 3 * u ^ 2)) = (1 + u ^ 2) / (4 * u ^ 2) := by
  field_simp
  ring

/-- With the bond-angle cosine c = −1/2 + 3u²/2, the expression (1 + 2c)/6 equals u²/2, which is the model energy W in units of Kr². -/
theorem reduced_model_energy_in_terms_of_angle_cosine (u : ℝ) (hu : 0 < u) :
    (1 + 2 * ((-1) / 2 + 3 * u ^ 2 / 2)) / 6 = u ^ 2 / 2 := by
  ring

end BondAnglesOfASymmetricAb
